import Mathlib

/-!
# Saturated grain relief in polysilicon polishing

A polysilicon film being polished has (100) grains (type 1) and (111) grains (type 2), with areas a1, a2 and area fractions f1 = a1/(a1 + a2), f2 = a2/(a1 + a2). By Preston's law, each type recedes at its coefficient (K1, K2) times its local pressure (p1, p2) times the pad speed. The relief y is the height of type 1 minus that of type 2. The premises are that the area-averaged pressure equals the applied pressure Pm, and that p1 − p2 = kk·y while both types touch the pad of stiffness kk. Both pressures are non-negative on the contact interval −Pm/(f2·kk) ≤ y ≤ Pm/(f1·kk). With the crossed average D = f1·K2 + f2·K1, the saturated relief, at which both types recede equally fast, is hs = −Pm·(K1 − K2)/(kk·D). Areas, coefficients, Pm and kk are positive unless stated otherwise.
-/

open Real

namespace SaturatedGrainReliefInPolysiliconPolishing

/-- The pressures p1 = Pm + f2·kk·y and p2 = Pm − f1·kk·y have the area-weighted average Pm. -/
theorem contact_pressures_satisfy_load_balance (a1 a2 Pm kk y f1 f2 p1 p2 : ℝ) (ha1 : 0 < a1) (ha2 : 0 < a2) (hPm : 0 < Pm)
    (hkk : 0 < kk) (ef1 : f1 = a1 / (a1 + a2)) (ef2 : f2 = a2 / (a1 + a2))
    (ep1 : p1 = Pm + f2 * kk * y) (ep2 : p2 = Pm - f1 * kk * y) :
    f1 * p1 + f2 * p2 = Pm := by
  subst ep2 ep1 ef2 ef1
  field_simp
  ring

/-- The pressures p1 = Pm + f2·kk·y and p2 = Pm − f1·kk·y have the difference p1 − p2 = kk·y, the pad stiffness times the relief. -/
theorem contact_pressures_satisfy_pad_response (a1 a2 Pm kk y f2 p1 f1 p2 : ℝ) (ha1 : 0 < a1) (ha2 : 0 < a2) (hPm : 0 < Pm)
    (hkk : 0 < kk) (ef2 : f2 = a2 / (a1 + a2)) (ep1 : p1 = Pm + f2 * kk * y)
    (ef1 : f1 = a1 / (a1 + a2)) (ep2 : p2 = Pm - f1 * kk * y) :
    p1 - p2 = kk * y := by
  subst ep2 ef1 ep1 ef2
  field_simp
  ring

/-- The saturated relief hs lies above the lower edge −Pm/(f2·kk) of the contact interval by Pm·K2/(f2·kk·D). -/
theorem saturated_relief_distance_to_lower_contact_edge (a1 a2 K1 K2 Pm kk f1 f2 D hs : ℝ) (ha1 : 0 < a1) (ha2 : 0 < a2) (hK1 : 0 < K1)
    (hK2 : 0 < K2) (hPm : 0 < Pm) (hkk : 0 < kk) (ef1 : f1 = a1 / (a1 + a2))
    (ef2 : f2 = a2 / (a1 + a2)) (eD : D = f1 * K2 + f2 * K1)
    (ehs : hs = (-Pm) * (K1 - K2) / (kk * D)) :
    hs + Pm / (f2 * kk) = Pm * K2 / (f2 * kk * D) := by
  subst ehs eD ef2 ef1
  field_simp
  ring

/-- The saturated relief hs lies below the upper edge Pm/(f1·kk) of the contact interval by Pm·K1/(f1·kk·D). -/
theorem saturated_relief_distance_to_upper_contact_edge (a1 a2 K1 K2 Pm kk f1 f2 D hs : ℝ) (ha1 : 0 < a1) (ha2 : 0 < a2) (hK1 : 0 < K1)
    (hK2 : 0 < K2) (hPm : 0 < Pm) (hkk : 0 < kk) (ef1 : f1 = a1 / (a1 + a2))
    (ef2 : f2 = a2 / (a1 + a2)) (eD : D = f1 * K2 + f2 * K1)
    (ehs : hs = (-Pm) * (K1 - K2) / (kk * D)) :
    Pm / (f1 * kk) - hs = Pm * K1 / (f1 * kk * D) := by
  subst ehs eD ef2 ef1
  field_simp
  ring

/-- At the relief Pm/(f1·kk), the upper edge of the contact interval, the pressure on type 1 equals Pm/f1, so that type carries the whole load. -/
theorem type_one_carries_whole_load_at_upper_contact_edge (a1 a2 Pm kk f1 : ℝ) (ha1 : 0 < a1) (ha2 : 0 < a2) (hPm : 0 < Pm) (hkk : 0 < kk)
    (ef1 : f1 = a1 / (a1 + a2)) :
    Pm + a2 / (a1 + a2) * kk * (Pm / (f1 * kk)) = Pm / f1 := by
  subst ef1
  field_simp

/-- With K2 set to zero, the formula for the saturated relief gives −Pm/(f2·kk), the lower edge of the contact interval. -/
theorem saturated_relief_at_lower_edge_when_type_two_does_not_polish (a1 a2 K1 Pm kk f2 : ℝ) (ha1 : 0 < a1) (ha2 : 0 < a2) (hK1 : 0 < K1) (hPm : 0 < Pm)
    (hkk : 0 < kk) (hne : kk * (a1 / (a1 + a2) * 0 + a2 / (a1 + a2) * K1) ≠ 0)
    (ef2 : f2 = a2 / (a1 + a2)) :
    (-Pm) * (K1 - 0) / (kk * (a1 / (a1 + a2) * 0 + a2 / (a1 + a2) * K1)) = (-Pm) / (f2 * kk) := by
  subst ef2
  field_simp
  ring

/-- The effective Preston coefficient at saturated relief, K1·K2/D, equals the area-weighted harmonic mean of K1 and K2. -/
theorem settled_coefficient_is_harmonic_mean (a1 a2 K1 K2 f1 f2 D : ℝ) (ha1 : 0 < a1) (ha2 : 0 < a2) (hK1 : 0 < K1) (hK2 : 0 < K2)
    (ef1 : f1 = a1 / (a1 + a2)) (ef2 : f2 = a2 / (a1 + a2)) (eD : D = f1 * K2 + f2 * K1) :
    K1 * K2 / D = 1 / (f1 / K1 + f2 / K2) := by
  subst eD ef2 ef1
  field_simp

/-- The area-weighted arithmetic mean of the Preston coefficients, which applies to a flat surface, minus the effective coefficient K1·K2/D at saturated relief equals f1·f2·(K1 − K2)²/D. -/
theorem arithmetic_mean_minus_settled_coefficient (a1 a2 K1 K2 f1 f2 D : ℝ) (ha1 : 0 < a1) (ha2 : 0 < a2) (hK1 : 0 < K1) (hK2 : 0 < K2)
    (ef1 : f1 = a1 / (a1 + a2)) (ef2 : f2 = a2 / (a1 + a2)) (eD : D = f1 * K2 + f2 * K1) :
    f1 * K1 + f2 * K2 - K1 * K2 / D = f1 * f2 * (K1 - K2) ^ 2 / D := by
  subst eD ef2 ef1
  field_simp
  ring

end SaturatedGrainReliefInPolysiliconPolishing
